import Mathlib

/-!
# Thickness distribution of a silicon nitride deposit from the SiF₄ formation rate during a fluorine clean

Fluorine atoms etch a silicon nitride deposit of uneven thickness in a well-mixed chamber. Fluorine supply equals loss plus consumption at each instant, and all silicon leaves as SiF₄.

Gs is the constant fluorine supply rate and ns the fluorine number density. Fluorine is lost without etching at the rate Ls·ns, and etching consumes ks·ns atoms per unit area and time. Each SiF₄ molecule takes up vs fluorine atoms, and Ns is the number density of silicon atoms in the deposit. As and Ps are the covered area and the SiF₄ formation rate at one instant.

Ax and Px are the same quantities at time x, for the example Px = Gs·exp(−x)/(2·vs). Here x is in units of the decay time of Px, and rates refer to this unit. hdot is the derivative of the removed thickness h with respect to x.
-/

open Real

namespace ThicknessDistributionOfASiliconNitride

/-- For the exponentially decaying SiF₄ formation rate, the covered area times the rate of thickness removal equals the SiF₄ formation rate divided by the number density of silicon atoms in the deposit. -/
theorem covered_area_mul_removal_rate_eq_sif4_rate_div_density (x Gs Ls ks vs Ns Px Ax hdot : ℝ) (hx : 0 < x) (hGs : 0 < Gs) (hLs : 0 < Ls)
    (hks : 0 < ks) (hvs : 0 < vs) (hNs : 0 < Ns) (hne : Gs - vs * Px ≠ 0)
    (ePx : Px = Gs * exp (-x) / (2 * vs)) (eAx : Ax = Ls / ks * vs * Px / (Gs - vs * Px))
    (ehdot : hdot = ks * (Gs - vs * Px) / (vs * Ns * Ls)) :
    Ax * hdot = Px / Ns := by
  subst ehdot eAx ePx
  grind

/-- The covered area, multiplied by the fluorine supply rate minus the rate of fluorine uptake into SiF₄ and divided by that uptake rate, equals the ratio Ls/ks of the loss coefficient to the reaction coefficient. -/
theorem loss_to_reaction_ratio_from_area_and_sif4_rate (Gs Ls ks As vs ns Ps : ℝ) (hGs : 0 < Gs) (hLs : 0 < Ls) (hks : 0 < ks) (hAs : 0 < As)
    (hvs : 0 < vs) (ens : ns = Gs / (Ls + ks * As)) (ePs : Ps = ks * ns * As / vs) :
    As * (Gs - vs * Ps) / (vs * Ps) = Ls / ks := by
  subst ePs ens
  field_simp
  ring

/-- For the exponentially decaying SiF₄ formation rate, the area per unit interval of initial thickness, −(dA/dx)/hdot with A the covered area, equals −(Ls/ks)²·vs²·Ns·Gs·(dPx/dx)/(Gs − vs·Px)³. -/
theorem area_per_thickness_interval_from_sif4_rate_derivative (x Gs Ls ks vs Ns Px hdot : ℝ) (hx : 0 < x) (hGs : 0 < Gs) (hLs : 0 < Ls) (hks : 0 < ks)
    (hvs : 0 < vs) (hNs : 0 < Ns) (hne : hdot ≠ 0)
    (hne1 : Gs - vs * (Gs * exp (-x) / (2 * vs)) ≠ 0) (hne2 : (Gs - vs * Px) ^ 3 ≠ 0)
    (ePx : Px = Gs * exp (-x) / (2 * vs))
    (ehdot : hdot = ks * (Gs - vs * Px) / (vs * Ns * Ls)) :
    (-deriv (fun x ↦ Ls / ks * vs * (Gs * exp (-x) / (2 * vs)) / (Gs - vs * (Gs * exp (-x) / (2 * vs)))) x) / hdot = (-(Ls / ks) ^ 2) * vs ^ 2 * Ns * Gs * deriv (fun x ↦ Gs * exp (-x) / (2 * vs)) x / (Gs - vs * Px) ^ 3 := by
  subst ehdot ePx
  have hder1 : HasDerivAt (fun x ↦ Ls / ks * vs * (Gs * exp (-x) / (2 * vs)) / (Gs - vs * (Gs * exp (-x) / (2 * vs)))) _ x :=
    ((((hasDerivAt_id' _).fun_neg.exp.const_mul Gs).div_const (2 * vs)).const_mul (Ls / ks * vs)).fun_div (((((hasDerivAt_id' _).fun_neg.exp.const_mul Gs).div_const (2 * vs)).const_mul vs).const_sub Gs) hne1
  have hder2 : HasDerivAt (fun x ↦ Gs * exp (-x) / (2 * vs)) _ x :=
    ((hasDerivAt_id' _).fun_neg.exp.const_mul Gs).div_const (2 * vs)
  rw [hder1.deriv, hder2.deriv]
  field_simp
  ring

end ThicknessDistributionOfASiliconNitride
